import Mathlib

/-!
# Mean number of bad lots before a particle inspection signals

Lots run one after another through an oxide deposition tool, and inspections for added particles are M lots apart. A particle excursion makes every lot bad until the tool is stopped. The first bad lot is equally likely to fall at any of the M positions in the inspection cycle.

One wafer is scanned per inspected lot, and q is the probability that this inspection signals when the lot is bad. Inspections signal independently of each other and of the starting position. Under these premises, the mean number of bad lots, counted from the first one through the lot whose inspection signals, is M/q − (M − 1)/2.

Two changes are also compared: scanning two wafers per inspected lot, which signal independently with probability q each, and halving the spacing to M/2 for even M.
-/

open Real

namespace MeanNumberOfBadLotsBefore

/-- The mean number of bad lots through the first inspection, (M + 1)/2, plus the mean number added by missed inspections, M(1/q − 1), equals M/q − (M − 1)/2. -/
theorem mean_bad_lots_eq_first_inspection_add_misses (M q : ℝ) (hM : 0 < M) (hq : 0 < q) :
    (M + 1) / 2 + M * (1 / q - 1) = M / q - (M - 1) / 2 := by
  ring

/-- The mean number of bad lots through the detecting lot differs from half the inspection spacing, M/2, by M(1 − q)/q + 1/2. -/
theorem mean_bad_lots_sub_half_spacing (M q : ℝ) (hM : 0 < M) (hq : 0 < q) :
    M / q - (M - 1) / 2 - M / 2 = M * (1 - q) / q + 1 / 2 := by
  field_simp
  ring

/-- The mean number of bad lots through the detecting lot with two wafers scanned at spacing M, minus the mean with one wafer scanned at spacing M/2, is Mq/(4(2 − q)). -/
theorem two_wafers_sub_half_spacing_mean_bad_lots (M q : ℝ) (hM : 0 < M) (hq : 0 < q) (hne : 1 - (1 - q) ^ 2 ≠ 0) (hne1 : 4 * (2 - q) ≠ 0) :
    M / (1 - (1 - q) ^ 2) - (M - 1) / 2 - (M / (2 * q) - (M / 2 - 1) / 2) = M * q / (4 * (2 - q)) := by
  grind

end MeanNumberOfBadLotsBefore
